import Mathlib

/-!
# Silver and the hydride plateau of palladium

Pd–Ag takes up hydrogen at fixed temperature and pressure and splits into a hydrogen-poor phase α and a hydrogen-rich phase β. Pd, Ag and H can all pass between the phases. Per mole of metal, ya and yb are the silver contents of α and β, and ua and ub the hydrogen contents. dP, dA and dH are the changes in the chemical potentials of Pd, Ag and H.

lam is the hydrogen activity divided by its value on the silver-free plateau. In the site model, metals mix randomly and each metal atom owns one independent site for at most one H. An empty site has weight 1, a filled one w·lam. At lam = 1, ta and tb are the occupancies of Pd sites in α and β, sa and sb those of Ag sites. k is the β-to-α ratio of silver contents in the dilute limit, and z the fraction of metal atoms in β.
-/

open Real

namespace SilverAndTheHydridePlateauOf

/-- Subtracting the Gibbs–Duhem sum of α from that of β, each per mole of metal, leaves the difference in silver content times (dA − dP) plus the difference in hydrogen content times dH. -/
theorem gibbs_duhem_difference_between_phases (ya yb ua ub dP dA dH : ℝ) (hya : 0 < ya) (hyb : 0 < yb) (hua : 0 < ua) (hub : 0 < ub)
    (hdP : 0 < dP) (hdA : 0 < dA) (hdH : 0 < dH) :
    (1 - yb) * dP + yb * dA + ub * dH - ((1 - ya) * dP + ya * dA + ua * dH) = (yb - ya) * (dA - dP) + (ub - ua) * dH := by
  ring

/-- The partition function of a site, divided by its value at lam = 1, equals 1 − θ + θ·lam, where θ = w/(1 + w) is the occupancy at lam = 1. -/
theorem site_partition_function_ratio_eq_occupancy_form (w lam : ℝ) (hw : 0 < w) (hlam : 0 < lam) :
    (1 + w * lam) / (1 + w) = 1 - w / (1 + w) + w / (1 + w) * lam := by
  field_simp
  ring

/-- In the site model, the silver content of α at two-phase equilibrium, written as a function of lam, has the derivative −(tb − ta)/(k − 1) at lam = 1. The occupancies of the silver sites do not appear in it. -/
theorem deriv_alpha_silver_content_at_silver_free_plateau (ta tb sa sb k : ℝ) (hta : 0 < ta) (htb : 0 < tb) (hsa : 0 < sa) (hsb : 0 < sb)
    (hk : 0 < k)
    (hne : k * ((1 - sb + sb * 1) / (1 - sa + sa * 1)) - (1 - tb + tb * 1) / (1 - ta + ta * 1) ≠ 0)
    (hne1 : 1 - ta + ta * 1 ≠ 0) (hne2 : 1 - sa + sa * 1 ≠ 0) (hne3 : k - 1 ≠ 0) :
    deriv (fun lam ↦ (1 - (1 - tb + tb * lam) / (1 - ta + ta * lam)) / (k * ((1 - sb + sb * lam) / (1 - sa + sa * lam)) - (1 - tb + tb * lam) / (1 - ta + ta * lam))) 1 = (-(tb - ta)) / (k - 1) := by
  have hder : HasDerivAt (fun lam ↦ (1 - (1 - tb + tb * lam) / (1 - ta + ta * lam)) / (k * ((1 - sb + sb * lam) / (1 - sa + sa * lam)) - (1 - tb + tb * lam) / (1 - ta + ta * lam))) _ 1 :=
    (((((hasDerivAt_id' _).const_mul tb).const_add (1 - tb)).fun_div (((hasDerivAt_id' _).const_mul ta).const_add (1 - ta)) (by positivity)).const_sub 1).fun_div ((((((hasDerivAt_id' _).const_mul sb).const_add (1 - sb)).fun_div (((hasDerivAt_id' _).const_mul sa).const_add (1 - sa)) (by positivity)).const_mul k).fun_sub ((((hasDerivAt_id' _).const_mul tb).const_add (1 - tb)).fun_div (((hasDerivAt_id' _).const_mul ta).const_add (1 - ta)) (by positivity))) (by positivity)
  rw [hder.deriv]
  grind

/-- The first-order shift of the logarithm of the hydrogen activity, divided by the overall silver fraction and multiplied by the silver-free difference in hydrogen content, is −(k − 1)/(1 + z(k − 1)). Its derivative with respect to z is (k − 1)²/(1 + z(k − 1))². -/
theorem deriv_plateau_shift_wrt_beta_fraction (k z : ℝ) (hk : 0 < k) (hz : 0 < z) (hne : 1 + z * (k - 1) ≠ 0)
    (hne1 : (1 + z * (k - 1)) ^ 2 ≠ 0) :
    deriv (fun z ↦ (-(k - 1)) / (1 + z * (k - 1))) z = (k - 1) ^ 2 / (1 + z * (k - 1)) ^ 2 := by
  have hder : HasDerivAt (fun z ↦ (-(k - 1)) / (1 + z * (k - 1))) _ z :=
    (hasDerivAt_const _ (-(k - 1))).fun_div (((hasDerivAt_id' _).mul_const (k - 1)).const_add 1) hne
  rw [hder.deriv]
  ring

end SilverAndTheHydridePlateauOf
